import Mathlib

/-!
# Exchange cutoff in a uniform electron gas: Bessel derivative, partner count and Fermi wavenumber

An infinite, unpolarised electron gas at zero temperature has Fermi wavenumber k_F and density n = k_F³/(3π²). Cutting its exchange interaction off at distance R leaves out the fraction j₀(k_F R)² + j₁(k_F R)² of the exchange energy, where j₀(x) = sin x/x and j₁(x) = sin x/x² − cos x/x are spherical Bessel functions. These relations are taken as given.

In the first theorem, x is a distance multiplied by k_F, and j1x is j₁(x). In the second, q is k_F and r is the cutoff radius R; the partner count of an electron is defined as the density times the volume of the cutoff sphere. In the third, r is instead the density parameter r_s, the radius of a sphere holding one electron on average, so that n = 3/(4πr³).
-/

open Real

namespace ExchangeCutoffInAUniformElectron

/-- For x > 0, the derivative of j₀(x)² + j₁(x)² with respect to x is −4 j₁(x)²/x. -/
theorem deriv_j0_sq_add_j1_sq (x j1x : ℝ) (hx : 0 < x) (ej1x : j1x = sin x / x ^ 2 - cos x / x) :
    deriv (fun x ↦ (sin x / x) ^ 2 + (sin x / x ^ 2 - cos x / x) ^ 2) x = (-4) * j1x ^ 2 / x := by
  subst ej1x
  have hder : HasDerivAt (fun x ↦ (sin x / x) ^ 2 + (sin x / x ^ 2 - cos x / x) ^ 2) _ x :=
    (((hasDerivAt_id' _).sin.fun_div (hasDerivAt_id' _) (by positivity)).fun_pow 2).fun_add ((((hasDerivAt_id' _).sin.fun_div ((hasDerivAt_id' _).fun_pow 2) (by positivity)).fun_sub ((hasDerivAt_id' _).cos.fun_div (hasDerivAt_id' _) (by positivity))).fun_pow 2)
  rw [hder.deriv]
  grind

/-- For positive Fermi wavenumber q and cutoff radius r, the density q³/(3π²) times the sphere volume 4πr³/3 equals 4(qr)³/(9π). -/
theorem partner_count_in_cutoff_sphere (r q : ℝ) (hr : 0 < r) (hq : 0 < q) :
    q ^ 3 / (3 * π ^ 2) * 4 * π * r ^ 3 / 3 = 4 * (q * r) ^ 3 / (9 * π) := by
  field_simp
  ring

/-- For a positive density parameter r and density n = 3/(4πr³), the quantity 3π²n, which is the cube of the Fermi wavenumber, equals 9π/(4r³). -/
theorem fermi_wavenumber_cubed_from_density_parameter (r : ℝ) (hr : 0 < r) :
    3 * π ^ 2 * 3 / (4 * π * r ^ 3) = 9 * π / (4 * r ^ 3) := by
  field_simp
  ring

end ExchangeCutoffInAUniformElectron
